import Mathlib

/-!
# Nuclear spin states, rotational Raman shifts and the odd-level fraction of a homonuclear diatomic gas

A homonuclear diatomic molecule has two identical nuclei of spin I, written sp. Each nucleus has n = 2I+1 spin states. Of the n² product states, the n with equal projections are symmetric under exchange; the others form n(n−1)/2 pairs, each giving one symmetric and one antisymmetric combination.

The rotational levels, in wavenumbers, are taken to be F(J) = B J(J+1) − D J²(J+1)², where Bs is the rotational constant B and Ds the centrifugal constant D. Js is the rotational quantum number J of the initial level of the Stokes Raman line J → J+2, whose shift is F(J+2) − F(J). The theorems take sp, Js, Bs and Ds as positive reals.

The variable x is ln ρ, where ρ is the number of molecules in odd rotational levels divided by the number in even ones.
-/

open Real

namespace NuclearSpinStatesRotationalRamanShifts

/-- The 2I+1 states with equal projections and the (2I+1)(2I)/2 symmetric sums add up to (I+1)(2I+1) symmetric nuclear spin states. -/
theorem symmetric_spin_state_count (sp : ℝ) (hsp : 0 < sp) :
    2 * sp + 1 + (2 * sp + 1) * (2 * sp) / 2 = (sp + 1) * (2 * sp + 1) := by
  ring

/-- Subtracting the (I+1)(2I+1) symmetric states from all (2I+1)² nuclear spin states leaves I(2I+1), the number of antisymmetric states. -/
theorem antisymmetric_spin_state_count (sp : ℝ) (hsp : 0 < sp) :
    (2 * sp + 1) ^ 2 - (sp + 1) * (2 * sp + 1) = sp * (2 * sp + 1) := by
  ring

/-- For positive J, B and D, the shift F(J+2) − F(J) of the Stokes line J → J+2 equals (4J+6)[B − 2D(J² + 3J + 3)]. -/
theorem stokes_shift_with_centrifugal_distortion (Js Bs Ds : ℝ) (hJs : 0 < Js) (hBs : 0 < Bs) (hDs : 0 < Ds) :
    Bs * (Js + 2) * (Js + 3) - Ds * ((Js + 2) * (Js + 3)) ^ 2 - Bs * Js * (Js + 1) + Ds * (Js * (Js + 1)) ^ 2 = (4 * Js + 6) * (Bs - Ds * 2 * (Js ^ 2 + 3 * Js + 3)) := by
  ring

/-- The fraction ρ/(1+ρ) of molecules in odd rotational levels has the derivative ρ/(1+ρ)² with respect to x = ln ρ. -/
theorem deriv_odd_level_fraction_wrt_log_ratio (x : ℝ) :
    deriv (fun x ↦ exp x / (1 + exp x)) x = exp x / (1 + exp x) ^ 2 := by
  have hder : HasDerivAt (fun x ↦ exp x / (1 + exp x)) _ x :=
    (hasDerivAt_id' _).exp.fun_div ((hasDerivAt_id' _).exp.const_add 1) (by positivity)
  rw [hder.deriv]
  ring

end NuclearSpinStatesRotationalRamanShifts
